import Mathlib

/-!
# Threshold ratio for pitch doubling by dual-tone development

A resist film receives the dose D(x) = D₀[1 + v cos(2πx/P)], with mean dose D₀, pitch P and visibility v, where 0 < v ≤ 1. Dual-tone development removes the resist wherever the dose exceeds a fixed upper threshold D_up or falls below a fixed lower threshold D_lo, with 0 < D_lo < D_up. Edges stay at the threshold crossings. The threshold contrast is k = (D_up − D_lo)/(D_up + D_lo).

Two results of this model are taken as given. Two lines per period form when D₀ divided by the mean of the thresholds lies between (1 + k)/(1 + v) and (1 − k)/(1 − v), with no upper bound for v = 1. Equal lines and spaces of width P/4 require the ratio D_up/D_lo to be R* = (1 + v/√2)/(1 − v/√2). The theorems are algebra and calculus steps concerning these expressions.
-/

open Real

namespace ThresholdRatioForPitchDoublingBy

/-- For the upper and lower bounds on the mean dose that gives two lines per period, the cross-multiplied difference (1 − k)(1 + v) − (1 + k)(1 − v) equals 2(v − k), twice the visibility minus the threshold contrast. -/
theorem dose_bounds_cross_difference_eq_twice_visibility_minus_contrast (v k : ℝ) (hv : 0 < v) (hk : 0 < k) :
    (1 - k) * (1 + v) - (1 + k) * (1 - v) = 2 * (v - k) := by
  ring

/-- For a positive visibility v, the threshold ratio R* = (1 + v/√2)/(1 − v/√2) satisfies √2 (R* − 1)/(R* + 1) = v, provided the denominators are nonzero. -/
theorem visibility_recovered_from_threshold_ratio (v : ℝ) (hv : 0 < v) (hne : (1 + v / √2) / (1 - v / √2) + 1 ≠ 0) (hne1 : 1 - v / √2 ≠ 0) :
    √2 * ((1 + v / √2) / (1 - v / √2) - 1) / ((1 + v / √2) / (1 - v / √2) + 1) = v := by
  grind

/-- The derivative of the threshold ratio R* with respect to the visibility v is √2/(1 − v/√2)², for positive v at which the denominator is nonzero. -/
theorem deriv_threshold_ratio_wrt_visibility (v : ℝ) (hv : 0 < v) (hne : 1 - v / √2 ≠ 0) (hne1 : (1 - v / √2) ^ 2 ≠ 0) :
    deriv (fun v ↦ (1 + v / √2) / (1 - v / √2)) v = √2 / (1 - v / √2) ^ 2 := by
  have hder : HasDerivAt (fun v ↦ (1 + v / √2) / (1 - v / √2)) _ v :=
    (((hasDerivAt_id' _).div_const (√2)).const_add 1).fun_div (((hasDerivAt_id' _).div_const (√2)).const_sub 1) hne
  rw [hder.deriv]
  grind

end ThresholdRatioForPitchDoublingBy
